import Mathlib

/-!
# Sensitivity of backside-gas heat transfer to pressure, gap width and accommodation

Heat flows steadily from a wafer to a cooled chuck through a monatomic ideal gas. For a small temperature difference, relaxation-time collisions and a distribution approximated by two half-Maxwellian streams, the heat transfer coefficient h obeys 1/h = 1/h_fm + ds/kap, which is taken as given here. Here ds is the gap width, kap the pressure-independent gas conductivity, and h_fm the free-molecular coefficient, proportional to the gas pressure ps and independent of ds. Both walls have accommodation coefficient al.

In the pressure and gap-width theorems, hs is the free-molecular coefficient per unit pressure: h_fm = hs·ps. In the accommodation theorem, hs is the free-molecular coefficient at full accommodation: h_fm = hs·al/(2 − al). The differentiated function, −log(1/h_fm + ds/kap), is ln h. The ratio x = (ds/kap)/(1/h_fm + ds/kap) is the fraction of the temperature difference falling across the gas; the rest occurs as jumps at the walls.
-/

open Real

namespace SensitivityOfBacksideGasHeatTransfer

/-- The logarithmic derivative of the heat transfer coefficient with respect to pressure, ps·∂(ln h)/∂ps, equals 1 − x, the walls' share of the total thermal resistance. -/
theorem pressure_sensitivity_eq_wall_fraction (kap ds ps hs : ℝ) (hkap : 0 < kap) (hds : 0 < ds) (hps : 0 < ps) (hhs : 0 < hs) :
    ps * deriv (fun ps ↦ -log (1 / (hs * ps) + ds / kap)) ps = 1 - ds / kap / (1 / (hs * ps) + ds / kap) := by
  have hder : HasDerivAt (fun ps ↦ -log (1 / (hs * ps) + ds / kap)) _ ps :=
    ((((hasDerivAt_const _ 1).fun_div ((hasDerivAt_id' _).const_mul hs) (by positivity)).add_const (ds / kap)).log (by positivity)).fun_neg
  rw [hder.deriv]
  field_simp
  ring

/-- The logarithmic derivative of the heat transfer coefficient with respect to gap width, ds·∂(ln h)/∂ds, equals −x, the negative of the gas's share of the total thermal resistance. -/
theorem gap_width_sensitivity_eq_neg_gas_fraction (kap ds ps hs : ℝ) (hkap : 0 < kap) (hds : 0 < ds) (hps : 0 < ps) (hhs : 0 < hs) :
    ds * deriv (fun ds ↦ -log (1 / (hs * ps) + ds / kap)) ds = (-(ds / kap)) / (1 / (hs * ps) + ds / kap) := by
  have hder : HasDerivAt (fun ds ↦ -log (1 / (hs * ps) + ds / kap)) _ ds :=
    ((((hasDerivAt_id' _).div_const kap).const_add (1 / (hs * ps))).log (by positivity)).fun_neg
  rw [hder.deriv]
  ring

/-- The logarithmic derivative of the heat transfer coefficient with respect to the accommodation coefficient, al·∂(ln h)/∂al, equals 2(1 − x)/(2 − al), provided that al ≠ 2 and the total thermal resistance is nonzero. -/
theorem accommodation_sensitivity_eq_scaled_wall_fraction (kap ds hs al : ℝ) (hkap : 0 < kap) (hds : 0 < ds) (hhs : 0 < hs) (hal : 0 < al)
    (hne : 2 - al ≠ 0) (hne1 : (2 - al) / (al * hs) + ds / kap ≠ 0) :
    al * deriv (fun al ↦ -log ((2 - al) / (al * hs) + ds / kap)) al = 2 * (1 - ds / kap / ((2 - al) / (al * hs) + ds / kap)) / (2 - al) := by
  have hder : HasDerivAt (fun al ↦ -log ((2 - al) / (al * hs) + ds / kap)) _ al :=
    (((((hasDerivAt_id' _).const_sub 2).fun_div ((hasDerivAt_id' _).mul_const hs) (by positivity)).add_const (ds / kap)).log hne1).fun_neg
  rw [hder.deriv]
  grind

end SensitivityOfBacksideGasHeatTransfer
